import Mathlib

/-!
# Capture of a diffusing precursor at terrace edges of finite reactivity

Dilute molecules adsorb with uniform flux Fl on a terrace of width L between identical parallel edges, diffuse with diffusivity D and desorb after residence time tau = l²/D (l: diffusion length). The current into an edge is v times the density there, and b = D/v. With x measured from the centre, the steady density is taken as n(x) = Fl·(l²/D)·[1 − A·cosh(x/l)], where u = L/(2l) and A = 1/[cosh(u) + (b/l)·sinh(u)]; deriv is d/dx. The captured fraction is fs, its value for perfectly reactive edges is f0s, and es = (b/l)·tanh(u).

In the hopping model, molecules jump on a triangular lattice at total rate Gs, edges parallel close-packed rows, and ps is the Boltzmann factor of the excess edge barrier. The length aa is the lattice spacing in the diffusivity theorem, but the row spacing in the last theorem.
-/

open Real

namespace CaptureOfADiffusingPrecursorAt

/-- For the density profile n, the diffusive current per unit length into one edge, −D·n′(L/2), equals Fl·l·A·sinh(u). -/
theorem diffusive_current_into_edge (L l b D Fl u A : ℝ) (hL : 0 < L) (hl : 0 < l) (hb : 0 < b) (hD : 0 < D) (hFl : 0 < Fl)
    (eu : u = L / (2 * l)) (eA : A = 1 / (cosh u + b / l * sinh u)) :
    (-D) * deriv (fun x ↦ Fl * (l ^ 2 / D) * (1 - 1 / (cosh (L / (2 * l)) + b / l * sinh (L / (2 * l))) * cosh (x / l))) (L / 2) = Fl * l * A * sinh u := by
  subst eA eu
  have hder : HasDerivAt (fun x ↦ Fl * (l ^ 2 / D) * (1 - 1 / (cosh (L / (2 * l)) + b / l * sinh (L / (2 * l))) * cosh (x / l))) _ (L / 2) :=
    ((((hasDerivAt_id' _).div_const l).cosh.const_mul (1 / (cosh (L / (2 * l)) + b / l * sinh (L / (2 * l))))).const_sub 1).const_mul (Fl * (l ^ 2 / D))
  rw [hder.deriv]
  field_simp

/-- For perfectly reactive edges, b = 0, the captured fraction A·sinh(u)/u equals f0s = (2l/L)·tanh(u). -/
theorem captured_fraction_for_perfectly_reactive_edges (L l u f0s : ℝ) (hL : 0 < L) (hl : 0 < l)
    (hne : cosh (L / (2 * l)) + 0 / l * sinh (L / (2 * l)) ≠ 0) (eu : u = L / (2 * l))
    (ef0s : f0s = 2 * l / L * tanh u) :
    1 / (cosh (L / (2 * l)) + 0 / l * sinh (L / (2 * l))) * sinh (L / (2 * l)) / (L / (2 * l)) = f0s := by
  subst ef0s eu
  simp only [Real.sinh_eq, Real.cosh_eq, Real.tanh_eq_sinh_div_cosh]
  field_simp
  ring

/-- At the edge x = L/2, the density profile equals b times its inward gradient: n(L/2) = −b·n′(L/2). -/
theorem density_profile_satisfies_robin_condition (L l b D Fl : ℝ) (hL : 0 < L) (hl : 0 < l) (hb : 0 < b) (hD : 0 < D) (hFl : 0 < Fl) :
    Fl * (l ^ 2 / D) * (1 - 1 / (cosh (L / (2 * l)) + b / l * sinh (L / (2 * l))) * cosh (L / 2 / l)) = (-b) * deriv (fun x ↦ Fl * (l ^ 2 / D) * (1 - 1 / (cosh (L / (2 * l)) + b / l * sinh (L / (2 * l))) * cosh (x / l))) (L / 2) := by
  have hder : HasDerivAt (fun x ↦ Fl * (l ^ 2 / D) * (1 - 1 / (cosh (L / (2 * l)) + b / l * sinh (L / (2 * l))) * cosh (x / l))) _ (L / 2) :=
    ((((hasDerivAt_id' _).div_const l).cosh.const_mul (1 / (cosh (L / (2 * l)) + b / l * sinh (L / (2 * l))))).const_sub 1).const_mul (Fl * (l ^ 2 / D))
  rw [hder.deriv]
  field_simp
  ring

/-- The current into both edges, −2D·n′(L/2), divided by the adsorption rate per unit edge length, Fl·L, equals fs = f0s/(1 + es), with f0s = (2l/L)·tanh(u) and es = (b/l)·tanh(u). -/
theorem captured_fraction_for_finite_reactivity (L l b D Fl u es f0s fs : ℝ) (hL : 0 < L) (hl : 0 < l) (hb : 0 < b) (hD : 0 < D)
    (hFl : 0 < Fl) (eu : u = L / (2 * l)) (ees : es = b / l * tanh u)
    (ef0s : f0s = 2 * l / L * tanh u) (efs : fs = f0s / (1 + es)) :
    (-2) * D * deriv (fun x ↦ Fl * (l ^ 2 / D) * (1 - 1 / (cosh (L / (2 * l)) + b / l * sinh (L / (2 * l))) * cosh (x / l))) (L / 2) / (Fl * L) = fs := by
  subst efs ef0s ees eu
  have hder : HasDerivAt (fun x ↦ Fl * (l ^ 2 / D) * (1 - 1 / (cosh (L / (2 * l)) + b / l * sinh (L / (2 * l))) * cosh (x / l))) _ (L / 2) :=
    ((((hasDerivAt_id' _).div_const l).cosh.const_mul (1 / (cosh (L / (2 * l)) + b / l * sinh (L / (2 * l))))).const_sub 1).const_mul (Fl * (l ^ 2 / D))
  rw [hder.deriv]
  rw [Real.tanh_eq_sinh_div_cosh]
  field_simp

/-- The expression bL/(2l²), the narrow-terrace form of es, equals L/(2v·tau), with capture velocity v = D/b and tau = l²/D. -/
theorem narrow_terrace_parameter_in_terms_of_capture_velocity (L l b D tau : ℝ) (hL : 0 < L) (hl : 0 < l) (hb : 0 < b) (hD : 0 < D)
    (etau : tau = l ^ 2 / D) :
    b * L / (2 * l ^ 2) = L / (2 * (D / b) * tau) := by
  subst etau
  field_simp

/-- On a triangular lattice of spacing aa, the diffusivity, given by the hopping rate Gs/3 to one adjacent row times the square of the row spacing √3·aa/2, equals Gs·aa²/4. -/
theorem diffusivity_on_triangular_lattice (Gs aa : ℝ) (hGs : 0 < Gs) (haa : 0 < aa) :
    Gs / 3 * (√3 * aa / 2) ^ 2 = Gs * aa ^ 2 / 4 := by
  field_simp
  rw [Real.sq_sqrt (by positivity)]
  ring

/-- Let the first row and a fictitious row beyond the edge be a distance aa apart, with relative densities 1 and 1 − ps. Their mean density divided by the inward gradient between them, which is the length b, equals aa·(1/ps − 1/2). -/
theorem length_b_from_edge_barrier_factor (aa ps : ℝ) (haa : 0 < aa) (hps : 0 < ps) (hne : (1 - (1 - ps)) / aa ≠ 0) :
    (1 + (1 - ps)) / 2 / ((1 - (1 - ps)) / aa) = aa * (1 / ps - 1 / 2) := by
  grind

end CaptureOfADiffusingPrecursorAt
